import Mathlib

/-!
# Hydrogen coverage under adsorption and Eley–Rideal abstraction

Hydrogen atoms with flux ph strike equivalent, independent surface sites, each holding at most one atom. Empty sites capture atoms with constant cross-section sa; occupied sites are emptied by Eley–Rideal abstraction with constant cross-section sr. The coverage θ, initially th0, obeys dθ/dt = ph·sa·(1−θ) − ph·sr·θ in time t. With r = sr/sa, the steady coverage is θs = sa/(sa+sr) = 1/(1+r), and the relaxation rate is k = ph·(sa+sr).

One extension adds thermal desorption of pairs of randomly distributed atoms, a loss term kd·θ². The steady coverage is then written θs·y, and d = kd·θs/k is a dimensionless desorption group, inversely proportional to the flux. A further extension leaves sites unreactive after abstraction until they recover at the rate 1/tb. All variables are taken to be positive.
-/

open Real

namespace HydrogenCoverageUnderAdsorptionAndEley

/-- At constant flux, the coverage θ(t) = θs + (th0 − θs)·exp(−k·t) satisfies the balance of adsorption and abstraction, dθ/dt = ph·sa·(1 − θ) − ph·sr·θ. -/
theorem exponential_relaxation_solves_site_balance (sa sr ph t th0 : ℝ) (hsa : 0 < sa) (hsr : 0 < sr) (hph : 0 < ph) (ht : 0 < t)
    (hth0 : 0 < th0) :
    deriv (fun t ↦ sa / (sa + sr) + (th0 - sa / (sa + sr)) * exp ((-ph) * (sa + sr) * t)) t = ph * sa * (1 - sa / (sa + sr) - (th0 - sa / (sa + sr)) * exp ((-ph) * (sa + sr) * t)) - ph * sr * (sa / (sa + sr) + (th0 - sa / (sa + sr)) * exp ((-ph) * (sa + sr) * t)) := by
  have hder : HasDerivAt (fun t ↦ sa / (sa + sr) + (th0 - sa / (sa + sr)) * exp ((-ph) * (sa + sr) * t)) _ t :=
    (((hasDerivAt_id' _).const_mul ((-ph) * (sa + sr))).exp.const_mul (th0 - sa / (sa + sr))).const_add (sa / (sa + sr))
  rw [hder.deriv]
  field_simp
  ring

/-- For the modulated flux ph·(1 + sin t), with mean ph and fluence F = ph·(t + 1 − cos t), the coverage θ = θs + (th0 − θs)·exp(−(sa + sr)·F) satisfies the site balance dθ/dt = ph·(1 + sin t)·(sa − (sa + sr)·θ). -/
theorem fluence_solution_solves_balance_for_sinusoidal_flux (sa sr ph t th0 : ℝ) (hsa : 0 < sa) (hsr : 0 < sr) (hph : 0 < ph) (ht : 0 < t)
    (hth0 : 0 < th0) :
    deriv (fun t ↦ sa / (sa + sr) + (th0 - sa / (sa + sr)) * exp ((-(sa + sr)) * ph * (t + 1 - cos t))) t = ph * (1 + sin t) * (sa - (sa + sr) * (sa / (sa + sr) + (th0 - sa / (sa + sr)) * exp ((-(sa + sr)) * ph * (t + 1 - cos t)))) := by
  have hder : HasDerivAt (fun t ↦ sa / (sa + sr) + (th0 - sa / (sa + sr)) * exp ((-(sa + sr)) * ph * (t + 1 - cos t))) _ t :=
    (((((hasDerivAt_id' _).add_const 1).fun_sub (hasDerivAt_id' _).cos).const_mul ((-(sa + sr)) * ph)).exp.const_mul (th0 - sa / (sa + sr))).const_add (sa / (sa + sr))
  rw [hder.deriv]
  field_simp
  ring

/-- The steady coverage at the cross-section ratio 1/r equals the steady empty fraction at the ratio r: θs(1/r) = 1 − θs(r). -/
theorem inverse_ratio_swaps_occupied_and_empty_fractions (r : ℝ) (hr : 0 < r) :
    1 / (1 + 1 / r) = 1 - 1 / (1 + r) := by
  field_simp
  ring

/-- The first-order form 1 − r falls short of the steady coverage 1/(1 + r) by exactly r²/(1 + r). -/
theorem error_of_first_order_steady_coverage (r : ℝ) (hr : 0 < r) :
    1 / (1 + r) - (1 - r) = r ^ 2 / (1 + r) := by
  field_simp
  ring

/-- The slope of the steady coverage with respect to ln r, written as r·dθs/dr, equals −θs·(1 − θs). -/
theorem steady_coverage_slope_in_log_ratio (r : ℝ) (hr : 0 < r) :
    r * deriv (fun r ↦ 1 / (1 + r)) r = (-(1 / (1 + r))) * (1 - 1 / (1 + r)) := by
  have hder : HasDerivAt (fun r ↦ 1 / (1 + r)) _ r :=
    (hasDerivAt_const _ 1).fun_div ((hasDerivAt_id' _).const_add 1) (by positivity)
  rw [hder.deriv]
  field_simp
  ring

/-- The mean time for a site to be filled and emptied again, 1/(ph·sa) + 1/(ph·sr) with sr = r·sa, multiplied by the relaxation rate k, equals 4 + (1 − r)²/r. -/
theorem cycle_time_in_relaxation_times (sa ph r : ℝ) (hsa : 0 < sa) (hph : 0 < ph) (hr : 0 < r) :
    ph * (sa + r * sa) * (1 / (ph * sa) + 1 / (ph * r * sa)) = 4 + (1 - r) ^ 2 / r := by
  field_simp
  ring

/-- The lifetime 1/(ph·sr) of an adsorbed atom against abstraction, with sr = r·sa, multiplied by the relaxation rate k, equals 1 + 1/r. -/
theorem adsorbed_atom_lifetime_in_relaxation_times (sa ph r : ℝ) (hsa : 0 < sa) (hph : 0 < ph) (hr : 0 < r) :
    ph * (sa + r * sa) / (ph * r * sa) = 1 + 1 / r := by
  field_simp
  ring

/-- The reduced coverage y = 2/(1 + √(1 + 4d)) satisfies 1 − y − d·y² = 0, the steady-state condition with thermal desorption and immediate recovery. -/
theorem reduced_coverage_solves_steady_balance_with_desorption (d : ℝ) (hd : 0 < d) :
    1 - 2 / (1 + √(1 + 4 * d)) - d * (2 / (1 + √(1 + 4 * d))) ^ 2 = 0 := by
  grind

/-- For y = 2/(1 + √(1 + 4d)), the derivative of ln y with respect to d, multiplied by −d, equals (1 − 1/√(1 + 4d))/2. This quantity is the local exponent of the steady coverage's dependence on the flux. -/
theorem local_flux_exponent_with_desorption (d : ℝ) (hd : 0 < d) :
    (-d) * deriv (fun d ↦ log (2 / (1 + √(1 + 4 * d)))) d = (1 - 1 / √(1 + 4 * d)) / 2 := by
  have hder : HasDerivAt (fun d ↦ log (2 / (1 + √(1 + 4 * d)))) _ d :=
    ((hasDerivAt_const _ 2).fun_div (((((hasDerivAt_id' _).const_mul 4).const_add 1).sqrt (by positivity)).const_add 1) (by positivity)).log (by positivity)
  rw [hder.deriv]
  grind

/-- At y = 2/(1 + √(1 + 4d)), the expression 1 + 2·d·y, which is the linearised relaxation rate with thermal desorption divided by k, equals √(1 + 4d). -/
theorem relaxation_rate_ratio_with_desorption (d : ℝ) (hd : 0 < d) :
    1 + 2 * d * 2 / (1 + √(1 + 4 * d)) = √(1 + 4 * d) := by
  grind

/-- With coverage θ = θs·y and steady unreactive fraction b = ph·sr·tb·θ, the net rate ph·sa·(1 − θ − b) − ph·sr·θ − kd·θ² divided by ph·sa equals 1 − (1 + B)·y − d·y². Here B = ph·tb·sa·sr/(sa + sr) and d = kd·sa/(ph·(sa + sr)²). -/
theorem dimensionless_balance_with_desorption_and_recovery (sa sr ph kd tb y : ℝ) (hsa : 0 < sa) (hsr : 0 < sr) (hph : 0 < ph) (hkd : 0 < kd)
    (htb : 0 < tb) (hy : 0 < y) :
    (ph * sa * (1 - sa / (sa + sr) * y - ph * sr * tb * sa / (sa + sr) * y) - ph * sr * sa / (sa + sr) * y - kd * (sa / (sa + sr) * y) ^ 2) / (ph * sa) = 1 - (1 + ph * tb * sa * sr / (sa + sr)) * y - kd * sa / (ph * (sa + sr) ^ 2) * y ^ 2 := by
  field_simp
  ring

end HydrogenCoverageUnderAdsorptionAndEley
